import Mathlib

/-!
# Voltage and field sensitivity of a 270-degree electron beam's landing spot

An electron starts from rest, is accelerated through a voltage V in a gap short enough to count as a point, and leaves this emitter horizontally. It then moves nonrelativistically on a vertical circle in a uniform magnetic field B perpendicular to the orbit plane, with no electric field. The beam turns upward and comes down on a level surface at height L above the emitter, on the side opposite to the launch direction. At the reference values V₀ and B₀ the orbit radius equals L, and the beam lands vertically after a turn of 270 degrees.

The variable u is the voltage ratio V/V₀ at B = B₀, and b is the field ratio B/B₀ at V = V₀. The horizontal distance between emitter and landing spot is L·√(2·√u − 1) in the first case and L·√(2/b − 1) in the second.
-/

open Real

namespace VoltageAndFieldSensitivityOfA

/-- At fixed field, the derivative of the horizontal emitter-to-spot distance with respect to the voltage ratio u, taken at the reference voltage, is half the surface height L. -/
theorem spot_distance_deriv_voltage_ratio_eq_half_height (L : ℝ) (hL : 0 < L) :
    deriv (fun u ↦ L * √(2 * √u - 1)) 1 = L / 2 := by
  have hder : HasDerivAt (fun u ↦ L * √(2 * √u - 1)) _ 1 :=
    (((((hasDerivAt_id' _).sqrt (by positivity)).const_mul 2).sub_const 1).sqrt (by positivity)).const_mul L
  rw [hder.deriv]
  ring

/-- At fixed voltage, the derivative of the horizontal emitter-to-spot distance with respect to the field ratio b, taken at the reference field, is minus the surface height L. -/
theorem spot_distance_deriv_field_ratio_eq_neg_height (L : ℝ) (hL : 0 < L) :
    deriv (fun b ↦ L * √(2 / b - 1)) 1 = -L := by
  have hder : HasDerivAt (fun b ↦ L * √(2 / b - 1)) _ 1 :=
    ((((hasDerivAt_const _ 2).fun_div (hasDerivAt_id' _) (by positivity)).sub_const 1).sqrt (by positivity)).const_mul L
  rw [hder.deriv]
  ring

end VoltageAndFieldSensitivityOfA
